import Mathlib

/-!
# The Fang–Howard form factor with image charge

Electrons occupy one subband, with Fang–Howard density g(z) = (b³/2)z²exp(−bz), in a semiconductor (z>0, dielectric constant ka) bordering an insulator (z<0, dielectric constant kb). Write κ̄ = (ka+kb)/2; lamS = (ka−kb)/(ka+kb) is the image charge relative to the electron's.

W is the in-plane Fourier transform, at wave number q, of the interaction energy between an electron at height z and one at height zp>0, divided by e² (Gaussian units). It is taken as (2π/(ka·q))[exp(−q|z−zp|) + lamS·exp(−q(z+zp))] in the semiconductor and (2π/(ka·q))(ka/κ̄)exp(q(z−zp)) in the insulator.

With x = q/b, the direct term Idir and image term Iimg are the averages of exp(−q|z−zp|) and exp(−q(z+zp)) with weight g(z)g(zp); their closed forms are premises. Fsym is the closed-form expression for the form factor F in the subband interaction v(q) = 2πe²F/(κ̄q).
-/

open Real

namespace TheFangHowardFormFactorWith

/-- The expressions for W on the semiconductor side and on the insulator side take the same value at the interface z = 0. -/
theorem interaction_continuous_at_interface (q zp ka kb : ℝ) (hq : 0 < q) (hzp : 0 < zp) (hka : 0 < ka) (hkb : 0 < kb) :
    2 * π / (ka * q) * (exp ((-q) * (zp - 0)) + (ka - kb) / (ka + kb) * exp ((-q) * (0 + zp))) = 2 * π / (ka * q) * (ka / ((ka + kb) / 2)) * exp (q * (0 - zp)) := by
  field_simp
  ring

/-- At z = 0, ka times ∂W/∂z on the semiconductor side equals kb times ∂W/∂z on the insulator side, so the normal displacement is continuous. -/
theorem normal_displacement_continuous_at_interface (q zp ka kb : ℝ) (hq : 0 < q) (hzp : 0 < zp) (hka : 0 < ka) (hkb : 0 < kb) :
    ka * deriv (fun z ↦ 2 * π / (ka * q) * (exp ((-q) * (zp - z)) + (ka - kb) / (ka + kb) * exp ((-q) * (z + zp)))) 0 = kb * deriv (fun z ↦ 2 * π / (ka * q) * (ka / ((ka + kb) / 2)) * exp (q * (z - zp))) 0 := by
  have hder1 : HasDerivAt (fun z ↦ 2 * π / (ka * q) * (exp ((-q) * (zp - z)) + (ka - kb) / (ka + kb) * exp ((-q) * (z + zp)))) _ 0 :=
    ((((hasDerivAt_id' _).const_sub zp).const_mul (-q)).exp.fun_add ((((hasDerivAt_id' _).add_const zp).const_mul (-q)).exp.const_mul ((ka - kb) / (ka + kb)))).const_mul (2 * π / (ka * q))
  have hder2 : HasDerivAt (fun z ↦ 2 * π / (ka * q) * (ka / ((ka + kb) / 2)) * exp (q * (z - zp))) _ 0 :=
    (((hasDerivAt_id' _).sub_const zp).const_mul q).exp.const_mul (2 * π / (ka * q) * (ka / ((ka + kb) / 2)))
  rw [hder1.deriv, hder2.deriv]
  field_simp
  ring

/-- For x > 0, the sum [3/(1+x) + 3/(1+x)² + 2/(1+x)³]/8 equals the closed form of the direct term, (8+9x+3x²)/(8(1+x)³). -/
theorem direct_term_partial_fractions (x Idir : ℝ) (hx : 0 < x) (eIdir : Idir = (8 + 9 * x + 3 * x ^ 2) / (8 * (1 + x) ^ 3)) :
    (3 / (1 + x) + 3 / (1 + x) ^ 2 + 2 / (1 + x) ^ 3) / 8 = Idir := by
  subst eIdir
  field_simp
  ring

/-- The combination (κ̄/ka)(Idir + lamS·Iimg) of the direct and image terms equals the form factor (1+kb/ka)(8+9x+3x²)/(16(1+x)³) + (1−kb/ka)/(2(1+x)⁶). -/
theorem form_factor_from_direct_and_image_terms (x ka kb Fsym Idir Iimg lamS : ℝ) (hx : 0 < x) (hka : 0 < ka) (hkb : 0 < kb)
    (eFsym : Fsym = (1 + kb / ka) * (8 + 9 * x + 3 * x ^ 2) / (16 * (1 + x) ^ 3) + (1 - kb / ka) / (2 * (1 + x) ^ 6))
    (eIdir : Idir = (8 + 9 * x + 3 * x ^ 2) / (8 * (1 + x) ^ 3))
    (eIimg : Iimg = 1 / (1 + x) ^ 6) (elamS : lamS = (ka - kb) / (ka + kb)) :
    (ka + kb) / (2 * ka) * (Idir + lamS * Iimg) = Fsym := by
  subst elamS eIimg eIdir eFsym
  field_simp
  ring

/-- At x = 0 the closed form of the form factor equals one, for any positive dielectric constants. -/
theorem form_factor_eq_one_at_zero_wave_number (ka kb : ℝ) (hka : 0 < ka) (hkb : 0 < kb) (hne : 16 * (1 + 0) ^ 3 ≠ 0)
    (hne1 : 2 * (1 + 0) ^ 6 ≠ 0) :
    (1 + kb / ka) * (8 + 9 * 0 + 3 * 0 ^ 2) / (16 * (1 + 0) ^ 3) + (1 - kb / ka) / (2 * (1 + 0) ^ 6) = 1 := by
  ring

/-- For x > 0, the ratio Iimg/Idir, which does not include the image charge factor lamS, equals 8/((1+x)³(8+9x+3x²)). -/
theorem image_to_direct_term_ratio (x Idir Iimg : ℝ) (hx : 0 < x)
    (eIdir : Idir = (8 + 9 * x + 3 * x ^ 2) / (8 * (1 + x) ^ 3))
    (eIimg : Iimg = 1 / (1 + x) ^ 6) :
    Iimg / Idir = 8 / ((1 + x) ^ 3 * (8 + 9 * x + 3 * x ^ 2)) := by
  subst eIimg eIdir
  field_simp

end TheFangHowardFormFactorWith
